import Mathlib

/-!
# Surface terms for a misfit dislocation in an epitaxial film

A straight dislocation runs along z at x = 0 and depth y = d, the film thickness, below the free surface y = 0. Film and substrate are isotropic and linearly elastic, with equal shear modulus G and Poisson's ratio ν. The Burgers vector has components bx, by', bz.

The infinite-medium fields are taken as given. At position x on y = 0, the edge component produces stresses σ_yy = D·pp and σ_xy = D·qq, where D = G/(2π(1−ν)). Surface forces D·(qq, pp) per unit area cancel them; (−x, d) points from such a force to the dislocation.

The screw component has the z-displacement −bz·arctan(x/(y−d))/(2π), and its opposite image at y = −d has bz·arctan(x/(y+d))/(2π). G times the x- and y-derivatives of the displacement gives σ_xz and σ_yz, respectively.
-/

open Real

namespace SurfaceTermsForAMisfitDislocation

/-- For the given surface stresses of the edge component, the scalar product pp·d − qq·x of the cancelling force (in units of D) with the vector (−x, d) to the dislocation equals (2·by'·d·x − bx·(x² − d²))/(x² + d²). -/
theorem edge_surface_force_dot_position (x bx by' d pp qq : ℝ) (hd : 0 < d) (hne : (x ^ 2 + d ^ 2) ^ 2 ≠ 0)
    (hne1 : x ^ 2 + d ^ 2 ≠ 0)
    (epp : pp = (by' * x * (x ^ 2 + 3 * d ^ 2) - bx * d * (x ^ 2 - d ^ 2)) / (x ^ 2 + d ^ 2) ^ 2)
    (eqq : qq = (bx * x - by' * d) * (x ^ 2 - d ^ 2) / (x ^ 2 + d ^ 2) ^ 2) :
    pp * d - qq * x = (2 * by' * d * x - bx * (x ^ 2 - d ^ 2)) / (x ^ 2 + d ^ 2) := by
  subst eqq epp
  field_simp
  ring

/-- The y-derivative of the combined displacement of the screw component and its image, σ_yz/G, is zero at every point x of the surface y = 0. -/
theorem screw_and_image_shear_vanishes_at_surface (x bz d : ℝ) (hd : 0 < d) (hne : 0 - d ≠ 0) (hne1 : 0 + d ≠ 0) :
    deriv (fun y ↦ (-bz) * arctan (x / (y - d)) / (2 * π) + bz * arctan (x / (y + d)) / (2 * π)) 0 = 0 := by
  have hder : HasDerivAt (fun y ↦ (-bz) * arctan (x / (y - d)) / (2 * π) + bz * arctan (x / (y + d)) / (2 * π)) _ 0 :=
    ((((hasDerivAt_const _ x).fun_div ((hasDerivAt_id' _).sub_const d) (by positivity)).arctan.const_mul (-bz)).div_const (2 * π)).fun_add ((((hasDerivAt_const _ x).fun_div ((hasDerivAt_id' _).add_const d) (by positivity)).arctan.const_mul bz).div_const (2 * π))
  rw [hder.deriv]
  ring

/-- At the dislocation (x = 0, y = d), the x-derivative of the image screw's displacement, σ_xz/G, equals bz/(4πd). -/
theorem image_screw_shear_at_dislocation (bz d : ℝ) (hd : 0 < d) :
    deriv (fun x ↦ bz * arctan (x / (d + d)) / (2 * π)) 0 = bz / (4 * π * d) := by
  have hder : HasDerivAt (fun x ↦ bz * arctan (x / (d + d)) / (2 * π)) _ 0 :=
    (((hasDerivAt_id' _).div_const (d + d)).arctan.const_mul bz).div_const (2 * π)
  rw [hder.deriv]
  ring

end SurfaceTermsForAMisfitDislocation
